import Mathlib

/-!
# Shunt-peaked amplifier: gain deviation and half-power condition

A transistor stage drives a resistance R in series with an ideal inductance L, and this branch is in parallel with a capacitance C. The transistor is a linear, frequency-independent transconductance with infinite output resistance. At angular frequency ω, the dimensionless variables are m = L/(R²C) and u = (ωRC)², both positive. Gsq is the squared magnitude of the voltage gain divided by its value at zero frequency, and Den is the denominator of Gsq as a rational function of u. The half-power condition Gsq = 1/2 is equivalent to the vanishing of the half-power polynomial m²u² + (1 − 2m − 2m²)u − 1.
-/

open Real

namespace ShuntPeakedAmplifierGainDeviationAnd

/-- The deviation of the squared relative gain from 1 is a fraction with denominator Den. Its numerator consists of a term in u with coefficient m² + 2m − 1 and a term in u² with coefficient −m². -/
theorem squared_gain_deviation_from_one (m u Den Gsq : ℝ) (hm : 0 < m) (hu : 0 < u) (hne : Den ≠ 0)
    (eDen : Den = 1 + (1 - 2 * m) * u + m ^ 2 * u ^ 2) (eGsq : Gsq = (1 + m ^ 2 * u) / Den) :
    Gsq - 1 = ((m ^ 2 + 2 * m - 1) * u - m ^ 2 * u ^ 2) / Den := by
  subst eGsq eDen
  grind

/-- For u ≠ 2, the half-power polynomial equals u(u − 2) times the square of m − 1/(u − 2), plus the remainder (u² − 4u + 2)/(u − 2), which does not contain m. -/
theorem half_power_polynomial_complete_square (m u : ℝ) (hm : 0 < m) (hu : 0 < u) (hne : u - 2 ≠ 0) :
    m ^ 2 * u ^ 2 + (1 - 2 * m - 2 * m ^ 2) * u - 1 = u * (u - 2) * (m - 1 / (u - 2)) ^ 2 + (u ^ 2 - 4 * u + 2) / (u - 2) := by
  field_simp
  ring

end ShuntPeakedAmplifierGainDeviationAnd
